import Mathlib

/-!
# Entrainment limit of a grooved heat pipe

Vapour in a heat pipe with open axial grooves is assumed to entrain liquid at unit Weber number. For steady flow carrying only latent heat, the entrainment limit is qs = (π·dd²/4)·hl·√(s·r/(2·ww)), with vapour core diameter dd, latent heat per unit mass hl, surface tension s and vapour density r. The groove width ww replaces the hydraulic radius, taking the groove length ll ≫ ww.

The vapour is ideal, hl is constant, liquid volume is neglected, and s falls linearly with temperature T to zero at Tc. With reference temperature T₀, molecular mass m and Boltzmann's constant k_B, set t = T/T₀, tc = Tc/T₀ and b = m·hl/(k_B·T₀). The saturation pressure relative to its value at T₀ is exp(b·(1−1/t)). For t < tc, q2 = (tc−t)·exp(−b/t)/t is proportional to s·r, hence to qs² at fixed geometry.
-/

open Real

namespace EntrainmentLimitOfAGroovedHeat

/-- For a groove opening of width ww and length ll, the hydraulic radius, twice the area divided by the perimeter, equals ww·ll/(ww + ll). -/
theorem hydraulic_radius_of_rectangular_groove (ww ll : ℝ) (hww : 0 < ww) (hll : 0 < ll) :
    2 * ww * ll / (2 * (ww + ll)) = ww * ll / (ww + ll) := by
  field_simp

/-- The derivative of the relative saturation pressure exp(b·(1 − 1/t)) with respect to the reduced temperature t is b/t² times that pressure. -/
theorem saturation_pressure_satisfies_clausius_clapeyron (t b : ℝ) (ht : 0 < t) (hb : 0 < b) :
    deriv (fun t ↦ exp (b * (1 - 1 / t))) t = b * exp (b * (1 - 1 / t)) / t ^ 2 := by
  have hder : HasDerivAt (fun t ↦ exp (b * (1 - 1 / t))) _ t :=
    ((((hasDerivAt_const _ 1).fun_div (hasDerivAt_id' _) (by positivity)).const_sub 1).const_mul b).exp
  rw [hder.deriv]
  ring

/-- With the other quantities fixed, the relative sensitivity of the entrainment limit to the core diameter, (dd/qs)·∂qs/∂dd, equals 2. -/
theorem entrainment_limit_diameter_elasticity_eq_two (r s hl ww dd qs : ℝ) (hr : 0 < r) (hs : 0 < s) (hhl : 0 < hl) (hww : 0 < ww)
    (hdd : 0 < dd) (eqs : qs = π * dd ^ 2 / 4 * hl * √(s * r / (2 * ww))) :
    dd * deriv (fun dd ↦ π * dd ^ 2 / 4 * hl * √(s * r / (2 * ww))) dd / qs = 2 := by
  subst eqs
  have hder : HasDerivAt (fun dd ↦ π * dd ^ 2 / 4 * hl * √(s * r / (2 * ww))) _ dd :=
    (((((hasDerivAt_id' _).fun_pow 2).const_mul π).div_const 4).mul_const hl).mul_const (√(s * r / (2 * ww)))
  rw [hder.deriv]
  field_simp
  ring

/-- Half the logarithmic derivative of q2 with respect to t equals (b/t² − 1/t − 1/(tc − t))/2. For t < tc, this is the relative change of the entrainment limit per unit t at fixed geometry. -/
theorem entrainment_limit_temperature_sensitivity (t tc b q2 : ℝ) (ht : 0 < t) (htc : 0 < tc) (hb : 0 < b) (hne : 2 * q2 ≠ 0)
    (hne1 : tc - t ≠ 0) (eq2 : q2 = (tc - t) * exp ((-b) / t) / t) :
    deriv (fun t ↦ (tc - t) * exp ((-b) / t) / t) t / (2 * q2) = (b / t ^ 2 - 1 / t - 1 / (tc - t)) / 2 := by
  subst eq2
  have hder : HasDerivAt (fun t ↦ (tc - t) * exp ((-b) / t) / t) _ t :=
    (((hasDerivAt_id' _).const_sub tc).fun_mul ((hasDerivAt_const _ (-b)).fun_div (hasDerivAt_id' _) (by positivity)).exp).fun_div (hasDerivAt_id' _) (by positivity)
  rw [hder.deriv]
  field_simp
  ring

/-- For t ≠ tc, the temperature sensitivity (b/t² − 1/t − 1/(tc − t))/2 equals a single fraction with numerator b·tc − (b + tc)·t and denominator 2·t²·(tc − t). -/
theorem temperature_sensitivity_as_single_fraction (t tc b : ℝ) (ht : 0 < t) (htc : 0 < tc) (hb : 0 < b) (hne : tc - t ≠ 0)
    (hne1 : 2 * t ^ 2 * (tc - t) ≠ 0) :
    (b / t ^ 2 - 1 / t - 1 / (tc - t)) / 2 = (b * tc - (b + tc) * t) / (2 * t ^ 2 * (tc - t)) := by
  field_simp
  ring

end EntrainmentLimitOfAGroovedHeat
